import Mathlib

/-!
# Second-order decay of methyl radicals with an exponential initial profile

A laser pulse travels along a cell of uniform acetone vapour and instantaneously produces methyl radicals at time zero. Their initial number density falls exponentially with depth, as absorption attenuates the pulse. Afterwards the radicals are lost only through CH₃ + CH₃ → C₂H₆, and neither diffusion nor flow moves them.

The time since the pulse is tt. The rate constant kk is defined by recombination events: at local density c, kk·c² events occur per unit volume and time, and each removes two radicals. In the first theorem, q is the initial radical density at the place considered; in the second, it is the initial density at the cell entrance. The optical depth s is the absorption coefficient of the vapour times the cell length. Means are taken over the length of the cell, for a beam of uniform cross-sectional fluence.
-/

open Real

namespace SecondOrderDecayOfMethylRadicals

/-- The local radical density q / (1 + 2·kk·tt·q) has a time derivative equal to −2·kk times its square. -/
theorem local_density_satisfies_second_order_rate_law (q kk tt : ℝ) (hq : 0 < q) (hkk : 0 < kk) (htt : 0 < tt) :
    deriv (fun tt ↦ q / (1 + 2 * kk * tt * q)) tt = (-2) * kk * (q / (1 + 2 * kk * tt * q)) ^ 2 := by
  have hder : HasDerivAt (fun tt ↦ q / (1 + 2 * kk * tt * q)) _ tt :=
    (hasDerivAt_const _ q).fun_div ((((hasDerivAt_id' _).const_mul (2 * kk)).mul_const q).const_add 1) (by positivity)
  rw [hder.deriv]
  field_simp
  ring

/-- The time derivative of the closed-form expression for the mean radical density equals −2·kk times the closed-form expression for the mean of the squared density. -/
theorem deriv_mean_density_eq_neg_two_k_mean_square (s q kk tt : ℝ) (hs : 0 < s) (hq : 0 < q) (hkk : 0 < kk) (htt : 0 < tt) :
    deriv (fun tt ↦ log ((1 + 2 * kk * q * tt) / (1 + 2 * kk * q * tt * exp (-s))) / (2 * kk * tt * s)) tt = (-2) * kk * (log ((1 + 2 * kk * q * tt) / (1 + 2 * kk * q * tt * exp (-s))) + 1 / (1 + 2 * kk * q * tt) - 1 / (1 + 2 * kk * q * tt * exp (-s))) / ((2 * kk * tt) ^ 2 * s) := by
  have hder : HasDerivAt (fun tt ↦ log ((1 + 2 * kk * q * tt) / (1 + 2 * kk * q * tt * exp (-s))) / (2 * kk * tt * s)) _ tt :=
    (((((hasDerivAt_id' _).const_mul (2 * kk * q)).const_add 1).fun_div ((((hasDerivAt_id' _).const_mul (2 * kk * q)).mul_const (exp (-s))).const_add 1) (by positivity)).log (by positivity)).fun_div (((hasDerivAt_id' _).const_mul (2 * kk)).mul_const s) (by positivity)
  rw [hder.deriv]
  field_simp
  ring

end SecondOrderDecayOfMethylRadicals
